import Mathlib

/-!
# Upstream and downstream decay of hot-electron heating with heat conduction

Electrons drift along x at constant velocity v and density n through a very narrow field region at x = 0, and hand energy to a lattice of uniform temperature. H is the power per volume given to the lattice. With the kinetic energy of the drift left out, the steady energy balance is H + p·H′ − p·w·H″ = JE, where primes are derivatives with respect to x, and J and E are the magnitudes of current density and field.

Here p = (5/3)·v·τ is the energy relaxation length, with constant relaxation time τ, and w = D/v is the conduction length, with constant thermal diffusivity D of the electrons (heat conductivity (5/2)·n·k·D, k Boltzmann's constant). H is continuous at x = 0 and falls off as exp(−x/ga) downstream and as exp(x/gb) upstream, so ga and gb are the two decay lengths.
-/

open Real

namespace UpstreamAndDownstreamDecayOfHot

/-- For the two-sided exponential profile, p·w times the drop in the slope of H across x = 0 equals the integral of H over all x, both taken relative to the value of H at x = 0. -/
theorem slope_drop_matches_total_heat (p w ga gb : ℝ) (hp : 0 < p) (hw : 0 < w) (hne : gb ≠ 0)
    (ega : ga = (√(p ^ 2 + 4 * p * w) + p) / 2) (egb : gb = (√(p ^ 2 + 4 * p * w) - p) / 2) :
    p * w * (1 / ga + 1 / gb) = ga + gb := by
  subst egb ega
  grind

/-- The downstream decay length of the heat release exceeds the upstream one by exactly the energy relaxation length. -/
theorem decay_length_difference_eq_relaxation_length (p w ga gb : ℝ) (hp : 0 < p) (hw : 0 < w) (ega : ga = (√(p ^ 2 + 4 * p * w) + p) / 2)
    (egb : gb = (√(p ^ 2 + 4 * p * w) - p) / 2) :
    ga - gb = p := by
  subst egb ega
  ring

end UpstreamAndDownstreamDecayOfHot
